import Mathlib

/-!
# Isotope ratio of sticking in precursor-mediated dissociation

A hydride or deuteride molecule striking a surface is trapped in a precursor state, with the same probability for both isotopes. It then dissociates or desorbs by competing irreversible first-order steps. The hydride dissociates with rate constant p and the deuteride with p/kk, where kk is the kinetic isotope effect of dissociation. Both desorb with rate constant q, except where the deuteride's is taken as lm·q. The fractions of trapped molecules that dissociate are s = p/(p+q) for the hydride and s_D = (p/kk)/(p/kk+q) for the deuteride. The ratio of the sticking probabilities is R = s/s_D. With x = q/p, y = ln x and z = ln kk, the fractions are s = 1/(1+x) = 1/(1+exp(y)) and s_D = 1/(1+kk·x) = 1/(1+exp(y+z)), so ln R = ln(1+exp(y+z)) − ln(1+exp(y)).
-/

open Real

namespace IsotopeRatioOfStickingInPrecursor

/-- When both isotopes desorb with the same rate constant, the isotope ratio of sticking is R = s + kk·(1 − s), where s is the fraction of trapped hydride molecules that dissociate. -/
theorem sticking_ratio_eq_weighted_mean_of_one_and_isotope_effect (p q kk : ℝ) (hp : 0 < p) (hq : 0 < q) (hkk : 0 < kk) :
    p / (p + q) / (p / kk / (p / kk + q)) = p / (p + q) + kk * (1 - p / (p + q)) := by
  field_simp
  ring

/-- With s = 1/(1 + exp(y)) and kk = exp(z), the sticking ratio s + kk·(1 − s) equals (1 + exp(y + z))/(1 + exp(y)). -/
theorem sticking_ratio_in_logarithmic_variables (y z : ℝ) :
    1 / (1 + exp y) + exp z * (1 - 1 / (1 + exp y)) = (1 + exp (y + z)) / (1 + exp y) := by
  simp only [Real.exp_add, Real.exp_sub, Real.exp_neg]
  field_simp
  ring

/-- At fixed z, the derivative of ln R with respect to y is s − s_D, the difference between the dissociating fractions of the hydride and the deuteride. -/
theorem deriv_log_ratio_wrt_y_eq_difference_of_dissociating_fractions (y z : ℝ) :
    deriv (fun y ↦ log (1 + exp (y + z)) - log (1 + exp y)) y = 1 / (1 + exp y) - 1 / (1 + exp (y + z)) := by
  have hder : HasDerivAt (fun y ↦ log (1 + exp (y + z)) - log (1 + exp y)) _ y :=
    ((((hasDerivAt_id' _).add_const z).exp.const_add 1).log (by positivity)).fun_sub (((hasDerivAt_id' _).exp.const_add 1).log (by positivity))
  rw [hder.deriv]
  field_simp
  ring

/-- At fixed y, the derivative of ln R with respect to z is 1 − s_D, the fraction of trapped deuteride molecules that desorb. -/
theorem deriv_log_ratio_wrt_z_eq_deuteride_desorbing_fraction (y z : ℝ) :
    deriv (fun z ↦ log (1 + exp (y + z)) - log (1 + exp y)) z = 1 - 1 / (1 + exp (y + z)) := by
  have hder : HasDerivAt (fun z ↦ log (1 + exp (y + z)) - log (1 + exp y)) _ z :=
    ((((hasDerivAt_id' _).const_add y).exp.const_add 1).log (by positivity)).sub_const (log (1 + exp y))
  rw [hder.deriv]
  field_simp
  ring

/-- When the hydride's ratio of desorption to dissociation rate constants is x = 1/√kk, the difference s − s_D of the dissociating fractions equals (√kk − 1)/(√kk + 1). -/
theorem difference_of_dissociating_fractions_at_inverse_sqrt_isotope_effect (kk : ℝ) (hkk : 0 < kk) :
    1 / (1 + 1 / √kk) - 1 / (1 + kk * (1 / √kk)) = (√kk - 1) / (√kk + 1) := by
  grind

/-- When the deuteride desorbs with rate constant lm·q and the hydride with q, the isotope ratio of sticking is R = s + lm·kk·(1 − s). -/
theorem sticking_ratio_with_isotope_dependent_desorption (p q kk lm : ℝ) (hp : 0 < p) (hq : 0 < q) (hkk : 0 < kk) (hlm : 0 < lm) :
    p / (p + q) / (p / kk / (p / kk + lm * q)) = p / (p + q) + lm * kk * (1 - p / (p + q)) := by
  field_simp
  ring

/-- The quotient (s − s_D)/(1 − s_D) of the response coefficients of ln R to y and to z equals (1 − 1/kk)/(1 + x), that is, s·(1 − 1/kk). -/
theorem ratio_of_response_coefficients (kk x : ℝ) (hkk : 0 < kk) (hx : 0 < x) (hne : 1 - 1 / (1 + kk * x) ≠ 0) :
    (1 / (1 + x) - 1 / (1 + kk * x)) / (1 - 1 / (1 + kk * x)) = (1 - 1 / kk) / (1 + x) := by
  field_simp
  ring

end IsotopeRatioOfStickingInPrecursor
